import Mathlib

/-!
# Trial binding energy of an outer p electron in a two-electron ion

Two nonrelativistic electrons surround a fixed nucleus of charge Z and repel by λ/r₁₂ (atomic units). The trial state has one electron in the hydrogenic 1s orbital and one in a p orbital of fixed shape and scale length R. The p orbital has kinetic energy a/R² and ⟨1/r⟩ = b/R, with shape constants a, b > 0. With net charge q = Z − λ, the trial binding energy relative to the one-electron ion is bq/R − a/R² + λ(P ∓ K), upper sign singlet, lower triplet. Here K is the exchange integral, and the penetration term P is ⟨1/r⟩ minus the Coulomb integral. For the reduced radial function proportional to r²e^(−r/R), P = (3ZR + 1)/[2R(1 + ZR)⁵]. These expressions are taken as given. Pb denotes 3R/[2(1 + R)⁴], which is compared with R²P for H⁻ (Z = λ = 1).
-/

open Real

namespace TrialBindingEnergyOfAnOuter

/-- For positive a, b and q, the net attraction bq/R and the kinetic energy a/R² have equal derivatives with respect to R at R = 2a/(bq). Thus the trial binding energy without penetration and exchange is stationary there. -/
theorem attraction_and_kinetic_slopes_equal_at_optimal_scale (a b q : ℝ) (ha : 0 < a) (hb : 0 < b) (hq : 0 < q) :
    deriv (fun R ↦ b * q / R) (2 * a / (b * q)) = deriv (fun R ↦ a / R ^ 2) (2 * a / (b * q)) := by
  have hder1 : HasDerivAt (fun R ↦ b * q / R) _ (2 * a / (b * q)) :=
    (hasDerivAt_const _ (b * q)).fun_div (hasDerivAt_id' _) (by positivity)
  have hder2 : HasDerivAt (fun R ↦ a / R ^ 2) _ (2 * a / (b * q)) :=
    (hasDerivAt_const _ a).fun_div ((hasDerivAt_id' _).fun_pow 2) (by positivity)
  rw [hder1.deriv, hder2.deriv]
  grind

/-- For positive a, b and q, the trial binding energy without penetration and exchange, bq/R − a/R², equals b²q²/(4a) at R = 2a/(bq). -/
theorem binding_at_optimal_scale_quadratic_in_net_charge (a b q : ℝ) (ha : 0 < a) (hb : 0 < b) (hq : 0 < q) :
    b * q / (2 * a / (b * q)) - a / (2 * a / (b * q)) ^ 2 = b ^ 2 * q ^ 2 / (4 * a) := by
  field_simp
  ring

/-- For Z = 1 and any R > 0, the expression Pb = 3R/[2(1 + R)⁴] exceeds the scaled penetration term R²P by exactly R/(1 + R)⁵. -/
theorem hydride_penetration_bound_gap (R Pb : ℝ) (hR : 0 < R) (ePb : Pb = 3 * R / (2 * (1 + R) ^ 4)) :
    Pb - R ^ 2 * ((3 * 1 * R + 1) / (2 * R * (1 + 1 * R) ^ 5)) = R / (1 + R) ^ 5 := by
  subst ePb
  field_simp
  ring

end TrialBindingEnergyOfAnOuter
